import Mathlib

/-!
# Zero-trace slope in an electronegative plasma source

An inductive NF₃/Ar plasma source holds electrons of density n and F⁻ ions of density m. The model is dn/dt = S(n) − n(a + b·m), dm/dt = k·n − g·m, with ionisation source S and positive constants a, b, k, g. The excess slope is d ln S/d ln n − 1 at the steady point. The trace of the Jacobian there vanishes when the excess slope equals g²/(K + a·g), where K = b·k·n at the steady point; for K > g² this is the Hopf threshold.

In the theorems, bv is b, kv is the frequency k of attachment forming F⁻, and nv is the steady electron density. The F⁻ loss frequency g is gv or gg, and K is Kv or KK. The electron loss frequency without the influence of F⁻, a, is aa or ww + kv, where ww collects its part other than kv.
-/

open Real

namespace ZeroTraceSlopeInAnElectronegative

/-- With the attachment frequency kv included in the electron loss, the excess slope at zero trace equals gv/ww divided by 1 + kv/kₓ, where kₓ = gv·ww/(gv + bv·nv). -/
theorem zero_trace_excess_slope_in_attachment_frequency (bv kv gv nv ww Kv : ℝ) (hbv : 0 < bv) (hkv : 0 < kv) (hgv : 0 < gv) (hnv : 0 < nv)
    (hww : 0 < ww) (eKv : Kv = bv * kv * nv) :
    gv ^ 2 / (Kv + (ww + kv) * gv) = gv / ww / (1 + kv * (gv + bv * nv) / (gv * ww)) := by
  subst eKv
  field_simp
  ring

/-- With aa and KK held fixed, the derivative of the logarithm of the zero-trace excess slope with respect to ln gg is 2 − aa·gg/(KK + aa·gg). -/
theorem zero_trace_excess_slope_scaling_exponent_in_ion_loss (aa gg KK : ℝ) (haa : 0 < aa) (hgg : 0 < gg) (hKK : 0 < KK) :
    gg * deriv (fun gg ↦ log (gg ^ 2 / (KK + aa * gg))) gg = 2 - aa * gg / (KK + aa * gg) := by
  have hder : HasDerivAt (fun gg ↦ log (gg ^ 2 / (KK + aa * gg))) _ gg :=
    (((hasDerivAt_id' _).fun_pow 2).fun_div (((hasDerivAt_id' _).const_mul aa).const_add KK) (by positivity)).log (by positivity)
  rw [hder.deriv]
  field_simp
  ring

end ZeroTraceSlopeInAnElectronegative
